import Mathlib

/-!
# Dipolar energy of two spin-1/2 nuclei in a freely rotating diatomic

A rigid homonuclear diatomic rotates freely, with its two spin-1/2 nuclei in the triplet I = 1. Their dipolar interaction, of strength hD, is treated to first order within one rotational level. Jq is the rotational quantum number J, mj its z projection, JJ = J(J+1), and K = (2J−1)(2J+3). Xq is an eigenvalue of X = I·J, and br = (3X² + 3X/2 − 2J(J+1))/K.

The following are taken as given. For the bond's polar angle θ, ⟨cos²θ⟩ = A(J+1)² + A(J)², where A(ℓ)² = (ℓ² − mj²)/(4ℓ² − 1). The dipolar energy in units of hD is (3w − 1)/2, where w is the probability of zero nuclear spin projection along the bond. Total angular momenta F = J+1, J, J−1 have X = J, −1, −J−1 and w = (J+1)/(2J+3), 0, J/(2J−1), respectively. The theorems are algebraic identities between real numbers.
-/

open Real

namespace DipolarEnergyOfTwoSpinNuclei

/-- With ⟨cos²θ⟩ written as A(J+1)² + A(J)², the orientation average 3⟨cos²θ⟩ − 1 equals 2(J(J+1) − 3mj²)/K. -/
theorem orientation_average_from_recurrence_coefficients (Jq mj JJ K : ℝ) (hJq : 0 < Jq) (hne : 4 * (Jq + 1) ^ 2 - 1 ≠ 0)
    (hne1 : 4 * Jq ^ 2 - 1 ≠ 0) (hne2 : K ≠ 0) (eJJ : JJ = Jq * (Jq + 1))
    (eK : K = (2 * Jq - 1) * (2 * Jq + 3)) :
    3 * (((Jq + 1) ^ 2 - mj ^ 2) / (4 * (Jq + 1) ^ 2 - 1) + (Jq ^ 2 - mj ^ 2) / (4 * Jq ^ 2 - 1)) - 1 = 2 * (JJ - 3 * mj ^ 2) / K := by
  subst eK eJJ
  grind

/-- The Newton interpolation form of the dipolar energy, −1/2 + 3(X+1)/(2(2J+3)) + 3(X+1)(X−J)/K, equals the quadratic (3X² + 3X/2 − 2J(J+1))/K. -/
theorem newton_form_eq_dipolar_quadratic (Jq Xq K JJ br : ℝ) (hJq : 0 < Jq) (hne : K ≠ 0) (eK : K = (2 * Jq - 1) * (2 * Jq + 3))
    (eJJ : JJ = Jq * (Jq + 1)) (ebr : br = (3 * Xq ^ 2 + 3 * Xq / 2 - 2 * JJ) / K) :
    (-1) / 2 + 3 * (Xq + 1) / (2 * (2 * Jq + 3)) + 3 * (Xq + 1) * (Xq - Jq) / K = br := by
  subst ebr eJJ eK
  grind

end DipolarEnergyOfTwoSpinNuclei
